import Mathlib

/-!
# Mean overdrive and total resistance of a p-channel transistor

A p-channel transistor has ohmic series resistances rS at the source and rD at the drain. It carries the current cur from source to drain at the source-drain voltage vSD. Vov is the source-gate voltage minus the magnitude of the threshold voltage. The channel itself takes the voltage vSD − cur·(rS + rD), and charge is proportional to the local overdrive.

For the total resistance in the limit of small vSD, Lm is the mask length and Lm − D the electrical channel length L. The mobility μ follows the model 1/μ = (1/μ_∞)·(1 − aa/L), with a constant length aa and the long-channel mobility μ_∞. p is the channel resistance per length for μ = μ_∞ at the given overdrive. The series resistance is Rs + kap·p, where Rs is independent of the gate bias and kap is a constant length.
-/

open Real

namespace MeanOverdriveAndTotalResistanceOf

/-- The mean of the overdrives at the two ends of the channel equals Vov minus half the source-drain voltage, minus half the current times the difference rS − rD. -/
theorem mean_overdrive_eq_in_terminal_quantities (Vov cur rS rD vSD : ℝ) (hVov : 0 < Vov) (hcur : 0 < cur) (hrS : 0 < rS) (hrD : 0 < rD)
    (hvSD : 0 < vSD) :
    Vov - cur * rS - (vSD - cur * (rS + rD)) / 2 = Vov - vSD / 2 - cur * (rS - rD) / 2 := by
  ring

/-- With the gate-dependent series resistance and the length-dependent mobility, the total resistance equals Rs plus p times the difference between the mask length and D + aa − kap. -/
theorem total_resistance_eq_line_with_shifted_length (p D Rs kap aa Lm : ℝ) (hp : 0 < p) (hD : 0 < D) (hRs : 0 < Rs) (hkap : 0 < kap)
    (haa : 0 < aa) (hLm : 0 < Lm) (hne : Lm - D ≠ 0) :
    Rs + kap * p + p * (1 - aa / (Lm - D)) * (Lm - D) = Rs + p * (Lm - (D + aa - kap)) := by
  field_simp
  ring

end MeanOverdriveAndTotalResistanceOf
